import Mathlib

/-!
# Well potential from a particle strike between two taps

A semiconductor well is a strip of length Ls, with a resistance-free tap at each end holding the potential V at zero. Conduction is ohmic, and V is uniform over each cross section. Here rs is the resistance per unit length (sheet resistance divided by width), and x is the position along the strip. An ionizing particle injects a current at x0. The steady potential per unit injected current is rs·x·(Ls − x0)/Ls for x ≤ x0 and rs·x0·(Ls − x)/Ls for x ≥ x0.

With time tt, the potential obeys RC·∂V/∂tt − ∂²V/∂x² = rs·j, where RC is the sheet resistance times the capacitance per unit area and j is the injected current per unit length. For a constant total current Js switched on at midspan at tt = 0, V is expanded in modes sin(nπx/Ls), with mode number n.
-/

open Real

namespace WellPotentialFromAParticleStrike

/-- The slope in x of the right branch of the potential per unit current, minus the slope of the left branch, equals −rs. -/
theorem slope_jump_of_potential_per_unit_current (x x0 Ls rs : ℝ) (hx : 0 < x) (hx0 : 0 < x0) (hLs : 0 < Ls) (hrs : 0 < rs) :
    deriv (fun x ↦ rs * x0 * (Ls - x) / Ls) x - deriv (fun x ↦ rs * x * (Ls - x0) / Ls) x = -rs := by
  have hder1 : HasDerivAt (fun x ↦ rs * x0 * (Ls - x) / Ls) _ x :=
    (((hasDerivAt_id' _).const_sub Ls).const_mul (rs * x0)).div_const Ls
  have hder2 : HasDerivAt (fun x ↦ rs * x * (Ls - x0) / Ls) _ x :=
    (((hasDerivAt_id' _).const_mul rs).mul_const (Ls - x0)).div_const Ls
  rw [hder1.deriv, hder2.deriv]
  field_simp
  ring

/-- The resistances rs·x0 and rs·(Ls − x0) from the injection point to the two taps combine in parallel to rs·x0·(Ls − x0)/Ls. -/
theorem parallel_resistance_from_injection_point_to_taps (x0 Ls rs : ℝ) (hx0 : 0 < x0) (hLs : 0 < Ls) (hrs : 0 < rs)
    (hne : 1 / (rs * x0) + 1 / (rs * (Ls - x0)) ≠ 0) (hne1 : rs * (Ls - x0) ≠ 0) :
    1 / (1 / (rs * x0) + 1 / (rs * (Ls - x0))) = rs * x0 * (Ls - x0) / Ls := by
  grind

/-- The product x0·(Ls − x0) of the distances from the injection point to the two taps equals Ls²/4 minus the square of its distance from midspan. -/
theorem product_of_tap_distances_completed_square (x0 Ls : ℝ) (hx0 : 0 < x0) (hLs : 0 < Ls) :
    x0 * (Ls - x0) = Ls ^ 2 / 4 - (x0 - Ls / 2) ^ 2 := by
  ring

/-- For a current step Js at midspan, the amplitude b = (2·rs·Js·Ls/(n²π²))·sin(nπ/2)·(1 − exp(−n²π²·tt/(RC·Ls²))) satisfies the mode equation RC·db/dtt + (nπ/Ls)²·b = (2·rs·Js/Ls)·sin(nπ/2) for tt > 0. -/
theorem step_response_amplitude_satisfies_mode_equation (Ls rs Js tt RC n : ℝ) (hLs : 0 < Ls) (hrs : 0 < rs) (hJs : 0 < Js) (htt : 0 < tt)
    (hRC : 0 < RC) (hn : 0 < n) :
    RC * deriv (fun tt ↦ 2 * rs * Js * Ls / (n ^ 2 * π ^ 2) * sin (n * π / 2) * (1 - exp ((-n ^ 2) * tt * π ^ 2 / (RC * Ls ^ 2)))) tt + (n * π / Ls) ^ 2 * 2 * rs * Js * Ls / (n ^ 2 * π ^ 2) * sin (n * π / 2) * (1 - exp ((-n ^ 2) * tt * π ^ 2 / (RC * Ls ^ 2))) = 2 * rs * Js / Ls * sin (n * π / 2) := by
  have hder : HasDerivAt (fun tt ↦ 2 * rs * Js * Ls / (n ^ 2 * π ^ 2) * sin (n * π / 2) * (1 - exp ((-n ^ 2) * tt * π ^ 2 / (RC * Ls ^ 2)))) _ tt :=
    (((((hasDerivAt_id' _).const_mul (-n ^ 2)).mul_const (π ^ 2)).div_const (RC * Ls ^ 2)).exp.const_sub 1).const_mul (2 * rs * Js * Ls / (n ^ 2 * π ^ 2) * sin (n * π / 2))
  rw [hder.deriv]
  field_simp
  ring

end WellPotentialFromAParticleStrike
